import Mathlib

/-!
# Two branches of the self-energy for binary disorder on the Bethe lattice

Noninteracting electrons hop on a half-filled Bethe lattice of infinite coordination with half bandwidth Ds. Each site has energy +Us/2 or −Us/2 with probability 1/2, and the coherent-potential equations hold. G is the averaged local Green's function, a = z − Ds²G/4 is the inverse bath propagator at complex energy z, and Σ = a − 1/G is the self-energy. As a functional of G, the self-energy has two branches, Σ± = (±√(1 + Us²G²) − 1)/(2G).

At imaginary energy z = iν with frequency ν > 0, write a = i·bs and G = −i·g, with bs and g positive. Then g = bs/(bs² + Us²/4), and the lattice condition is ν = bs − Ds²g/4. The physical self-energy changes branch at bs = Us/2; the corresponding frequency is called ν*.
-/

open Real

namespace TwoBranchesOfTheSelfEnergy

/-- For real a > 0 with a ≠ Us/2, the average of the site Green's functions 1/(a − Us/2) and 1/(a + Us/2) equals a/(a² − Us²/4). -/
theorem averaged_green_function_closed_form (a Us : ℝ) (ha : 0 < a) (hUs : 0 < Us) (hne : a - Us / 2 ≠ 0)
    (hne1 : a ^ 2 - Us ^ 2 / 4 ≠ 0) :
    (1 / (a - Us / 2) + 1 / (a + Us / 2)) / 2 = a / (a ^ 2 - Us ^ 2 / 4) := by
  grind

/-- For real a > 0 with a ≠ Us/2, and with G the average over the two site energies, the self-energy a − 1/G equals Us²/(4a). -/
theorem self_energy_in_terms_of_inverse_bath_propagator (a Us : ℝ) (ha : 0 < a) (hUs : 0 < Us) (hne : 1 / (a - Us / 2) + 1 / (a + Us / 2) ≠ 0)
    (hne1 : a - Us / 2 ≠ 0) :
    a - 2 / (1 / (a - Us / 2) + 1 / (a + Us / 2)) = Us ^ 2 / (4 * a) := by
  grind

/-- With g = bs/(bs² + Us²/4), the quantity 1 − Us²g² under the square root of the two branches equals the square of (bs² − Us²/4)/(bs² + Us²/4). -/
theorem discriminant_is_square_on_imaginary_axis (Us bs : ℝ) (hUs : 0 < Us) (hbs : 0 < bs) :
    1 - Us ^ 2 * (bs / (bs ^ 2 + Us ^ 2 / 4)) ^ 2 = ((bs ^ 2 - Us ^ 2 / 4) / (bs ^ 2 + Us ^ 2 / 4)) ^ 2 := by
  field_simp
  ring

/-- For real G > 0 and fixed Us, the derivative of the branch Σ₋ with respect to G equals (Us²/4 − Σ₋²)/(−√(1 + Us²G²)). -/
theorem derivative_of_minus_branch_self_energy (G Us : ℝ) (hG : 0 < G) (hUs : 0 < Us) (hne : -√(1 + Us ^ 2 * G ^ 2) ≠ 0) :
    deriv (fun G ↦ ((-√(1 + Us ^ 2 * G ^ 2)) - 1) / (2 * G)) G = (Us ^ 2 / 4 - (((-√(1 + Us ^ 2 * G ^ 2)) - 1) / (2 * G)) ^ 2) / (-√(1 + Us ^ 2 * G ^ 2)) := by
  have hder : HasDerivAt (fun G ↦ ((-√(1 + Us ^ 2 * G ^ 2)) - 1) / (2 * G)) _ G :=
    ((((((hasDerivAt_id' _).fun_pow 2).const_mul (Us ^ 2)).const_add 1).sqrt (by positivity)).fun_neg.sub_const 1).fun_div ((hasDerivAt_id' _).const_mul 2) (by positivity)
  rw [hder.deriv]
  grind

/-- With g = bs/(bs² + Us²/4), the frequency ν = bs − Ds²g/4 factors as bs·[1 − Ds²/(4bs² + Us²)]. -/
theorem lattice_condition_factored (Us Ds bs : ℝ) (hUs : 0 < Us) (hDs : 0 < Ds) (hbs : 0 < bs) :
    bs - Ds ^ 2 / 4 * bs / (bs ^ 2 + Us ^ 2 / 4) = bs * (1 - Ds ^ 2 / (4 * bs ^ 2 + Us ^ 2)) := by
  field_simp

/-- At bs = Us/2, the frequency bs·[1 − Ds²/(4bs² + Us²)] takes the value ν* = Us/2 − Ds²/(4Us). -/
theorem branch_change_frequency (Us Ds : ℝ) (hUs : 0 < Us) (hDs : 0 < Ds) :
    Us / 2 * (1 - Ds ^ 2 / (4 * (Us / 2) ^ 2 + Us ^ 2)) = Us / 2 - Ds ^ 2 / (4 * Us) := by
  field_simp
  ring

/-- When the site-energy splitting Us equals the half bandwidth Ds, the frequency ν* = Us/2 − Ds²/(4Us) equals Ds/4. -/
theorem branch_change_frequency_at_disorder_equal_half_bandwidth (Ds : ℝ) (hDs : 0 < Ds) :
    Ds / 2 - Ds ^ 2 / (4 * Ds) = Ds / 4 := by
  field_simp
  ring

end TwoBranchesOfTheSelfEnergy
